import Mathlib

/-!
# Specular slope and diffuse profile of one-layer Pt islands on Pt(111)

One-layer Pt islands on Pt(111) cover a fraction th of the surface and scatter X-rays. The premises are single scattering and equal scattering strength from the two levels, the uncovered surface and the island tops. At the anti-Bragg point their phase difference is π, and the specular fraction of the intensity is (1 − th + th · cos π)².

For the diffuse part, the normalized correlation of the island pattern is assumed to decay with distance r as exp(−r/L), where L is the correlation length. The diffuse profile is then 2πL²/(1 + q²L²)^(3/2), where q is the magnitude of the in-plane momentum transfer. This profile, multiplied by the total diffuse fraction, gives the diffuse intensity per d²q/(2π)².
-/

open Real

namespace SpecularSlopeAndDiffuseProfileOf

/-- At the anti-Bragg point, the derivative of the specular fraction with respect to the coverage th is −4(1 − 2th). -/
theorem deriv_specular_fraction_coverage_at_anti_bragg (th : ℝ) (hth : 0 < th) :
    deriv (fun th ↦ (1 - th + th * cos π) ^ 2) th = (-4) * (1 - 2 * th) := by
  have hder : HasDerivAt (fun th ↦ (1 - th + th * cos π) ^ 2) _ th :=
    (((hasDerivAt_id' _).const_sub 1).fun_add ((hasDerivAt_id' _).mul_const (cos π))).fun_pow 2
  rw [hder.deriv]
  simp
  ring

/-- The diffuse profile for correlation length 2L at momentum transfer q equals four times the profile for correlation length L at momentum transfer 2q. -/
theorem diffuse_profile_doubled_correlation_length (q L : ℝ) (hq : 0 < q) (hL : 0 < L) :
    2 * π * (2 * L) ^ 2 / (√(1 + q ^ 2 * (2 * L) ^ 2)) ^ 3 = 4 * 2 * π * L ^ 2 / (√(1 + (2 * q) ^ 2 * L ^ 2)) ^ 3 := by
  ring

end SpecularSlopeAndDiffuseProfileOf
